import Mathlib

/-!
# Oil vapour diffusing against a nitrogen purge in a foreline

Nitrogen flows at speed u through a straight foreline of uniform cross-section towards the pump end, where oil vapour enters and diffuses against the flow. The premises are a steady state, uniform temperature and pressure, dilute vapour, plug flow, and walls that neither absorb nor release oil. The coordinate z is the distance upstream from the pump end, D is the diffusion coefficient of the oil vapour in nitrogen, and n0 is the oil number density at z = 0. With no oil removed upstream, the number density at z is prof. With a perfect sink for oil at z = L, the number density at z is sinkprof, and Jn is the net oil flux per unit area, positive upstream.
-/

open Real

namespace OilVapourDiffusingAgainstANitrogen

/-- For the exponential density profile, the upstream diffusive flux of oil equals the flux u · prof that the nitrogen carries back towards the pump. -/
theorem diffusive_flux_eq_purge_flux (z u D n0 prof : ℝ) (hz : 0 < z) (hu : 0 < u) (hD : 0 < D) (hn0 : 0 < n0)
    (eprof : prof = n0 * exp ((-u) * z / D)) :
    (-D) * deriv (fun z ↦ n0 * exp ((-u) * z / D)) z = u * prof := by
  subst eprof
  have hder : HasDerivAt (fun z ↦ n0 * exp ((-u) * z / D)) _ z :=
    (((hasDerivAt_id' _).const_mul (-u)).div_const D).exp.const_mul n0
  rw [hder.deriv]
  field_simp

/-- For the density profile with a perfect sink at z = L, the upstream diffusive flux minus the flux carried back by the nitrogen equals u · n0 / (exp(u · L / D) − 1), whatever the position z. -/
theorem sink_profile_net_flux_eq (z L u D n0 Jn sinkprof : ℝ) (hz : 0 < z) (hL : 0 < L) (hu : 0 < u) (hD : 0 < D)
    (hn0 : 0 < n0) (hne : exp (u * L / D) - 1 ≠ 0)
    (eJn : Jn = u * n0 / (exp (u * L / D) - 1))
    (esinkprof : sinkprof = n0 * (exp (u * (L - z) / D) - 1) / (exp (u * L / D) - 1)) :
    (-D) * deriv (fun z ↦ n0 * (exp (u * (L - z) / D) - 1) / (exp (u * L / D) - 1)) z - u * sinkprof = Jn := by
  subst esinkprof eJn
  have hder : HasDerivAt (fun z ↦ n0 * (exp (u * (L - z) / D) - 1) / (exp (u * L / D) - 1)) _ z :=
    ((((((hasDerivAt_id' _).const_sub L).const_mul u).div_const D).exp.sub_const 1).const_mul n0).div_const (exp (u * L / D) - 1)
  rw [hder.deriv]
  field_simp
  ring

end OilVapourDiffusingAgainstANitrogen
